import Mathlib

/-!
# Centres of energy of a spinning body and Frenkel's circular motion

An isolated relativistic body has rest mass m (mass) and rest spin S; cc is the speed of light c. An observer who sees it move with velocity v finds its centre of energy displaced from the rest-frame centre by Møller's shift (v × S)/(mc²). In the first theorem, s1, s2, s3 are the components of S, ss = S², and vy, vz are the y and z components of v.

Frenkel's condition makes a point z(t) a centre of energy for the observer moving with it. In the body's rest frame, with time t, it reads z = (S × dz/dt)/(mc²). In the other theorems S = (0, 0, sz), and the point circles with angular frequency Omg = mc²/sz, speed be·c and radius ro = be·sz/(mc). Its x and y coordinates are zx and zy; derivatives are with respect to t.
-/

open Real

namespace CentresOfEnergyOfASpinning

/-- For nonzero spin and the vector ρ = (s2, −s1, 0) perpendicular to it, let vy and vz be the components of v = (mc²/S²) S × ρ. Then the x component of Møller's shift (v × S)/(mc²) equals s2, the x component of ρ. -/
theorem moller_shift_x_of_chosen_velocity (s1 s2 s3 cc mass ss vy vz : ℝ) (hcc : 0 < cc) (hmass : 0 < mass) (hne : ss ≠ 0)
    (ess : ss = s1 ^ 2 + s2 ^ 2 + s3 ^ 2) (evy : vy = mass * cc ^ 2 * s2 * s3 / ss)
    (evz : vz = (-mass) * cc ^ 2 * (s1 ^ 2 + s2 ^ 2) / ss) :
    (vy * s3 - vz * s2) / (mass * cc ^ 2) = s2 := by
  subst evz evy ess
  field_simp
  ring

/-- For t > 0, the circular motion zx = ro·cos(Omg·t), zy = −ro·sin(Omg·t) satisfies the x component of Frenkel's condition: −sz·(d zy/dt)/(mc²) = zx. -/
theorem circular_motion_satisfies_frenkel_condition_x (cc mass sz t be Omg ro zx : ℝ) (hcc : 0 < cc) (hmass : 0 < mass) (hsz : 0 < sz)
    (ht : 0 < t) (hbe : 0 < be) (eOmg : Omg = mass * cc ^ 2 / sz)
    (ero : ro = be * sz / (mass * cc)) (ezx : zx = ro * cos (Omg * t)) :
    (-sz) * deriv (fun t ↦ (-(be * sz / (mass * cc))) * sin (mass * cc ^ 2 / sz * t)) t / (mass * cc ^ 2) = zx := by
  subst ezx ero eOmg
  have hder : HasDerivAt (fun t ↦ (-(be * sz / (mass * cc))) * sin (mass * cc ^ 2 / sz * t)) _ t :=
    ((hasDerivAt_id' _).const_mul (mass * cc ^ 2 / sz)).sin.const_mul (-(be * sz / (mass * cc)))
  rw [hder.deriv]
  field_simp

/-- For t > 0, the circular motion zx = ro·cos(Omg·t), zy = −ro·sin(Omg·t) satisfies the y component of Frenkel's condition: sz·(d zx/dt)/(mc²) = zy. -/
theorem circular_motion_satisfies_frenkel_condition_y (cc mass sz t be Omg ro zy : ℝ) (hcc : 0 < cc) (hmass : 0 < mass) (hsz : 0 < sz)
    (ht : 0 < t) (hbe : 0 < be) (eOmg : Omg = mass * cc ^ 2 / sz)
    (ero : ro = be * sz / (mass * cc)) (ezy : zy = (-ro) * sin (Omg * t)) :
    sz * deriv (fun t ↦ be * sz / (mass * cc) * cos (mass * cc ^ 2 / sz * t)) t / (mass * cc ^ 2) = zy := by
  subst ezy ero eOmg
  have hder : HasDerivAt (fun t ↦ be * sz / (mass * cc) * cos (mass * cc ^ 2 / sz * t)) _ t :=
    ((hasDerivAt_id' _).const_mul (mass * cc ^ 2 / sz)).cos.const_mul (be * sz / (mass * cc))
  rw [hder.deriv]
  field_simp

end CentresOfEnergyOfASpinning
